import Mathlib

/-!
# Partial waves of a second-order electron pair energy: three calculus and algebra steps

Two electrons occupy s orbitals around a fixed nucleus (nonrelativistic, atomic units). Their second-order pair energy is split into partial waves l, with lam = λ = l + ½. The radii are r₁ = ρ·exp(x/2) and r₂ = ρ·exp(−x/2), so rho = ρ = √(r₁r₂) and x = ln(r₁/r₂).

For l ≥ 1 and x > 0, the Legendre coefficient of the interelectronic distance r₁₂ is Rₗ = −ρ·exp(−λx)(cosh x + λ sinh x)/(λ² − 1). At large l, the singlet first-order partial wave depends on t = λx, to leading order, through the profile g₀(t) = (1 + |t|)·exp(−|t|)/2.

For a two-electron ion with nuclear charge Z → ∞ and lengths in units of 1/Z, the 1s² pair function is Φ = exp(−r₁ − r₂)/π; f0 stands for exp(−2ρ)/π. These expressions are taken as given.
-/

open Real

namespace PartialWavesOfASecondOrder

/-- For x > 0 and λ > 0, the x-derivative of −exp(−λx)(cosh x + λ sinh x), the expression for (λ² − 1)Rₗ/ρ, equals (λ² − 1)·sinh x·exp(−λx). -/
theorem deriv_scaled_legendre_coefficient_of_r12 (x lam : ℝ) (hx : 0 < x) (hlam : 0 < lam) :
    deriv (fun x ↦ (-exp ((-lam) * x)) * (cosh x + lam * sinh x)) x = (lam ^ 2 - 1) * sinh x * exp ((-lam) * x) := by
  have hder : HasDerivAt (fun x ↦ (-exp ((-lam) * x)) * (cosh x + lam * sinh x)) _ x :=
    ((hasDerivAt_id' _).const_mul (-lam)).exp.fun_neg.fun_mul ((hasDerivAt_id' _).cosh.fun_add ((hasDerivAt_id' _).sinh.const_mul lam))
  rw [hder.deriv]
  ring

/-- For t > 0, the singlet profile g₀(t) = (1 + t)·exp(−t)/2 has derivative −t·exp(−t)/2. -/
theorem deriv_singlet_profile (t : ℝ) (ht : 0 < t) :
    deriv (fun t ↦ (1 + t) * exp (-t) / 2) t = (-t) * exp (-t) / 2 := by
  have hder : HasDerivAt (fun t ↦ (1 + t) * exp (-t) / 2) _ t :=
    (((hasDerivAt_id' _).const_add 1).fun_mul (hasDerivAt_id' _).fun_neg.exp).div_const 2
  rw [hder.deriv]
  ring

/-- At x = 0, where both radii equal ρ, the hydrogenic 1s² pair function takes the value f0 = exp(−2ρ)/π. -/
theorem ground_state_pair_function_at_equal_radii (rho f0 : ℝ) (hrho : 0 < rho) (ef0 : f0 = exp ((-2) * rho) / π) :
    exp ((-(rho * exp (0 / 2))) - rho * exp ((-0) / 2)) / π = f0 := by
  subst ef0
  simp
  ring

end PartialWavesOfASecondOrder
